import Mathlib

/-!
# Trough energy and rotational constant in the E⊗e Jahn–Teller problem

An electronic doublet is coupled linearly to two vibrational coordinates Q₁ = ρ cos φ and Q₂ = ρ sin φ. In the theorems, Ms is the mass of these vibrations, om their angular frequency and k the coupling constant, all positive. The lower adiabatic surface is ½·Ms·om²·ρ² − k·ρ. It has a circular trough of radius ρ₀ = k/(Ms·om²), and the Jahn–Teller energy is E_JT = k²/(2·Ms·om²). With the system kept on the lower surface and the radius frozen at ρ₀, the angular kinetic energy along the trough is −B d²/dφ², with rotational constant B = ħ²/(2·Ms·ρ₀²). The theorems are algebraic identities in which ρ₀ and E_JT are written out in terms of k, Ms and om.
-/

open Real

namespace TroughEnergyAndRotationalConstantIn

/-- At the trough radius ρ₀ = k/(Ms·om²), the lower adiabatic surface has the value −k²/(2·Ms·om²), which is −E_JT. -/
theorem lower_surface_at_trough_radius_eq_neg_jahn_teller_energy (k Ms om : ℝ) (hk : 0 < k) (hMs : 0 < Ms) (hom : 0 < om) :
    Ms * om ^ 2 * (k / (Ms * om ^ 2)) ^ 2 / 2 - k * (k / (Ms * om ^ 2)) = (-k ^ 2) / (2 * Ms * om ^ 2) := by
  field_simp
  ring

/-- The trough radius and the Jahn–Teller energy satisfy 1/(2·Ms·ρ₀²) = om²/(4·E_JT). This is the relation B = (ħ·om)²/(4·E_JT) with the factor ħ² divided out. -/
theorem rotational_constant_in_terms_of_jahn_teller_energy (k Ms om : ℝ) (hk : 0 < k) (hMs : 0 < Ms) (hom : 0 < om) :
    1 / (2 * Ms * (k / (Ms * om ^ 2)) ^ 2) = om ^ 2 / (4 * k ^ 2 / (2 * Ms * om ^ 2)) := by
  field_simp
  ring

end TroughEnergyAndRotationalConstantIn
